import Mathlib

/-!
# Steady-state occupancy of a trap level between two bands

A trap level in a semiconductor holds zero or one electron and exchanges carriers with the conduction and valence bands, whose free-carrier densities are held constant. An empty level fills by electron capture at rate a and by hole emission at rate ep. A full level empties by hole capture at rate b and by electron emission at rate en. The steady-state occupancy is fs = (a + ep)/(a + b + en + ep), and w = a/(a + b) is its value without emission. The ratios x = en/(a + b) and y = ep/(a + b) are the reduced emission rates. Where u appears, it is the level energy measured from a reference energy in units of kT; x and y are then the values at the reference, and the reduced rates at u are x·exp(u) and y·exp(−u).
-/

open Real

namespace SteadyStateOccupancyOfATrap

/-- The steady-state occupancy equals (w + y)/(1 + x + y), where x = en/(a + b) and y = ep/(a + b) are the reduced emission rates. -/
theorem occupancy_in_reduced_emission_rates (a b en ep fs w : ℝ) (ha : 0 < a) (hb : 0 < b) (hen : 0 < en) (hep : 0 < ep)
    (efs : fs = (a + ep) / (a + b + en + ep)) (ew : w = a / (a + b)) :
    fs = (w + ep / (a + b)) / (1 + en / (a + b) + ep / (a + b)) := by
  subst ew efs
  field_simp

/-- The derivative of the occupancy with respect to the reduced level energy u is −(w·X + (1 − w)·Y + 2xy)/(1 + X + Y)², where X = x·exp(u) and Y = y·exp(−u) are the reduced emission rates at u. -/
theorem deriv_occupancy_wrt_reduced_energy (a b x y u w : ℝ) (ha : 0 < a) (hb : 0 < b) (hx : 0 < x) (hy : 0 < y)
    (ew : w = a / (a + b)) :
    deriv (fun u ↦ (a / (a + b) + y * exp (-u)) / (1 + x * exp u + y * exp (-u))) u = (-(w * x * exp u + (1 - w) * y * exp (-u) + 2 * x * y)) / (1 + x * exp u + y * exp (-u)) ^ 2 := by
  subst ew
  have hder : HasDerivAt (fun u ↦ (a / (a + b) + y * exp (-u)) / (1 + x * exp u + y * exp (-u))) _ u :=
    (((hasDerivAt_id' _).fun_neg.exp.const_mul y).const_add (a / (a + b))).fun_div ((((hasDerivAt_id' _).exp.const_mul x).const_add 1).fun_add ((hasDerivAt_id' _).fun_neg.exp.const_mul y)) (by positivity)
  rw [hder.deriv]
  simp only [Real.exp_add, Real.exp_sub, Real.exp_neg]
  field_simp
  ring

/-- The occupancy minus the weighted sum of two Fermi steps, w/(1 + x) + (1 − w)y/(1 + y), equals xy/(1 + x + y) times the difference w/(1 + x) − (1 − w)/(1 + y). -/
theorem occupancy_sub_two_fermi_steps (a b x y w : ℝ) (ha : 0 < a) (hb : 0 < b) (hx : 0 < x) (hy : 0 < y)
    (ew : w = a / (a + b)) :
    (w + y) / (1 + x + y) - w / (1 + x) - (1 - w) * y / (1 + y) = x * y / (1 + x + y) * (w / (1 + x) - (1 - w) / (1 + y)) := by
  subst ew
  field_simp
  ring

/-- The occupancy differs from the plateau value w by ((1 − w)y − wx)/(1 + x + y). -/
theorem occupancy_sub_plateau_value (a b x y w : ℝ) (ha : 0 < a) (hb : 0 < b) (hx : 0 < x) (hy : 0 < y)
    (ew : w = a / (a + b)) :
    (w + y) / (1 + x + y) - w = ((1 - w) * y - w * x) / (1 + x + y) := by
  subst ew
  field_simp
  ring

end SteadyStateOccupancyOfATrap
